# A nearly dependent perturber can carry a finite second-order energy

Let two orthonormal states diagonalize the zeroth-order Hamiltonian, with energies $a_0,a_1>0$ above the reference and real couplings $v_0,v_1$ to it. A first-order correction with amplitudes $x=(x_0,x_1)$ has the Hylleraas functional

$$J(x)=\sum_i\left(a_i x_i^2+2v_i x_i\right).$$

The variational space is spanned by two normalized perturbers, $p_0=(1,0)$ and $p_1=(\cos t,\sin t)$. The second-order energy $E(t)$ is the minimum of $J$ on this span. The $a_i$ and $v_i$ belong to the orthonormal states and stay fixed as $t$ varies.

## The minimum and its jump at linear dependence

The claim is that

$$E(t)=\begin{cases}-v_0^2/a_0-v_1^2/a_1,&\sin t\neq0,\\-v_0^2/a_0,&\sin t=0.\end{cases}$$

A vector $x=c_0p_0+c_1p_1$ has components $x_0=c_0+c_1\cos t$ and $x_1=c_1\sin t$. If $\sin t\ne0$, every $x$ is reached, by $c_1=x_1/\sin t$ and $c_0=x_0-c_1\cos t$. If $\sin t=0$, then $x_1=0$ and $x_0$ is free. Completing squares gives

$$J(x)=\sum_i a_i\left(x_i+\frac{v_i}{a_i}\right)^2-\sum_i\frac{v_i^2}{a_i},$$

where the sums run over the components allowed to be nonzero. The squares vanish at $x_i=-v_i/a_i$, which proves the claim.

For $0<|t|<\pi$ the energy is constant, so its limit at $t=0$ is the two-term value. It equals $E(0)$ exactly when $v_1=0$.

## The energy lost by truncation

Along one direction $u$, put $A=\sum_i a_iu_i^2>0$ and $B=\sum_i v_iu_i$. Then

$$J(cu)=Ac^2+2Bc=A\left(c+\frac BA\right)^2-\frac{B^2}{A},$$

with minimum $-B^2/A$. For $u=p_0$ this is $-v_0^2/a_0$, so discarding $p_1$ costs $v_1^2/a_1$ whenever $\sin t\ne0$, however small the angle.

Canonical orthogonalization discards a combination instead. The overlap matrix has unit diagonal and off-diagonal elements $\cos t$, so its normalized eigenvectors are $(1,\pm1)/\sqrt2$, with eigenvalues $1\pm\cos t$. Near $t=0$, removing the small eigenvalue leaves the direction $p_0+p_1=(1+\cos t,\sin t)$, or $(\cos\frac t2,\sin\frac t2)$ when normalized. Its energy is

$$-\frac{\left(v_0(1+\cos t)+v_1\sin t\right)^2}{a_0(1+\cos t)^2+a_1\sin^2t}\longrightarrow-\frac{v_0^2}{a_0},$$

and the loss again tends to $v_1^2/a_1$. In this model with fixed couplings, a small overlap eigenvalue therefore does not by itself imply a small energy contribution. Partially contracted n-electron valence state perturbation theory (NEVPT2) has more structure, which the model leaves out: there the perturbation acting on the reference gives, in the space of perturbers, a combination of the perturbers themselves. In the two-state picture this means $(v_0,v_1)=d_0p_0+d_1p_1$, so $v_1=d_1\sin t$, and the loss $v_1^2/a_1$ tends to zero with $t$ if $d_1$ stays bounded. Holding a nonzero $v_1$ fixed, as here, makes $d_1=v_1/\sin t$ diverge.

## The functional, the span and the overlap in Lean

```lean
import Mathlib

open Filter Topology Matrix
open Real (sin cos)

namespace NEVPT2LinearDependence

noncomputable section
```

The functional is defined for any finite number of orthonormal states; `x` holds the amplitudes. What the docstrings call perturber energies and couplings are the $a_i$ and $v_i$ of these orthonormal states, not those of $p_0$ and $p_1$. Despite the name of the namespace, the code treats only the model with fixed couplings, not NEVPT2 itself.

```lean
/-- The Hylleraas functional for perturber energies `a`, couplings `v` and amplitudes `x`. -/
def hylleraas {ι : Type*} [Fintype ι] (a v x : ι → ℝ) : ℝ :=
  ∑ i, (a i * x i ^ 2 + 2 * v i * x i)
```

The energy is an infimum over a linear subspace. The theorems below evaluate it through `IsLeast`, which says that the value is attained and is a lower bound.

```lean
/-- The second-order energy in a space `S` of amplitudes: the infimum of the Hylleraas
functional on `S`, meaningful when the functional is bounded below there. -/
def secondOrderEnergy {ι : Type*} [Fintype ι] (a v : ι → ℝ) (S : Submodule ℝ (ι → ℝ)) : ℝ :=
  sInf (hylleraas a v '' (S : Set (ι → ℝ)))
```

The index set `Fin 2` has elements 0 and 1, as in the formulas above.

```lean
/-- Two normalized perturbers at angle `t`: `(1, 0)` and `(cos t, sin t)`. -/
def perturber (t : ℝ) : Fin 2 → Fin 2 → ℝ := ![![1, 0], ![cos t, sin t]]

/-- The space spanned by the two perturbers. -/
def perturberSpan (t : ℝ) : Submodule ℝ (Fin 2 → ℝ) :=
  Submodule.span ℝ (Set.range (perturber t))

/-- The overlap matrix of the two perturbers. -/
def overlap (t : ℝ) : Matrix (Fin 2) (Fin 2) ℝ :=
  Matrix.of fun i j => perturber t i ⬝ᵥ perturber t j
```

## Minima on a coordinate subspace and on a line

The first theorem treats amplitudes supported on a finite set `s` and needs positive energies only there. In it, `key` is the completed square; inserting $x_i=-v_i/a_i$ gives attainment, and nonnegative squares give the bound.

```lean
/-- If only the amplitudes in `s` may be nonzero and their perturber energies are positive,
the minimum of the Hylleraas functional is the sum of `-v i ^ 2 / a i` over `s`. -/
theorem isLeast_supported {ι : Type*} [Fintype ι] (a v : ι → ℝ) (s : Finset ι)
    (ha : ∀ i ∈ s, 0 < a i) :
    IsLeast (hylleraas a v '' {x | ∀ i ∉ s, x i = 0}) (-∑ i ∈ s, v i ^ 2 / a i) := by
  classical
  -- complete the square in every retained amplitude
  have key : ∀ x : ι → ℝ, (∀ i ∉ s, x i = 0) → hylleraas a v x =
      ∑ i ∈ s, a i * (x i + v i / a i) ^ 2 - ∑ i ∈ s, v i ^ 2 / a i := by
    intro x hx
    have h : ∑ i ∈ s, (a i * x i ^ 2 + 2 * v i * x i)
        = ∑ i, (a i * x i ^ 2 + 2 * v i * x i) :=
      Finset.sum_subset (Finset.subset_univ s) (fun i _ hi => by simp [hx i hi])
    rw [hylleraas, ← h, ← Finset.sum_sub_distrib]
    refine Finset.sum_congr rfl fun i hi => ?_
    have e : a i * (v i / a i) = v i := mul_div_cancel₀ _ (ha i hi).ne'
    linear_combination (-(2 * x i + v i / a i)) * e
  constructor
  · obtain ⟨x, hx, hxs⟩ : ∃ x : ι → ℝ, (∀ i ∉ s, x i = 0) ∧ ∀ i ∈ s, x i = -(v i / a i) :=
      ⟨fun i => if i ∈ s then -(v i / a i) else 0,
        fun i hi => by simp [hi], fun i hi => by simp [hi]⟩
    have h0 : ∑ i ∈ s, a i * (x i + v i / a i) ^ 2 = 0 :=
      Finset.sum_eq_zero fun i hi => by rw [hxs i hi]; ring
    exact ⟨x, hx, by rw [key x hx, h0, zero_sub]⟩
  · rintro _ ⟨x, hx, rfl⟩
    rw [key x hx]
    have : 0 ≤ ∑ i ∈ s, a i * (x i + v i / a i) ^ 2 :=
      Finset.sum_nonneg fun i hi => mul_nonneg (ha i hi).le (sq_nonneg _)
    linarith
```

The second theorem does the same for the multiples of `u`. The two `generalize` steps name the sums $A$ and $B$.

```lean
/-- Along a single direction `u` with positive energy expectation, the minimum of the
Hylleraas functional is minus the squared coupling to `u` over that expectation. -/
theorem isLeast_line {ι : Type*} [Fintype ι] (a v u : ι → ℝ) (h : 0 < ∑ i, a i * u i ^ 2) :
    IsLeast (hylleraas a v '' (Submodule.span ℝ {u} : Set (ι → ℝ)))
      (-((∑ i, v i * u i) ^ 2 / ∑ i, a i * u i ^ 2)) := by
  have key : ∀ c : ℝ, hylleraas a v (c • u) =
      (∑ i, a i * u i ^ 2) * c ^ 2 + 2 * (∑ i, v i * u i) * c := by
    intro c
    rw [hylleraas, Finset.sum_mul, Finset.mul_sum, Finset.sum_mul, ← Finset.sum_add_distrib]
    refine Finset.sum_congr rfl fun i _ => ?_
    simp only [Pi.smul_apply, smul_eq_mul]
    ring
  generalize ∑ i, a i * u i ^ 2 = A at h key ⊢
  generalize ∑ i, v i * u i = B at key ⊢
  have e : A * (B / A) = B := mul_div_cancel₀ _ h.ne'
  constructor
  · refine ⟨(-(B / A)) • u, Submodule.mem_span_singleton.2 ⟨_, rfl⟩, ?_⟩
    rw [key]
    linear_combination (B / A) * e
  · rintro _ ⟨x, hx, rfl⟩
    obtain ⟨c, rfl⟩ := Submodule.mem_span_singleton.1 hx
    have h1 : A * c ^ 2 + 2 * B * c = A * (c + B / A) ^ 2 - B ^ 2 / A := by
      linear_combination (-(2 * c + B / A)) * e
    rw [key, h1]
    linarith [mul_nonneg h.le (sq_nonneg (c + B / A))]
```

## The two cases of the span

Membership is settled by the explicit coefficients $c_0,c_1$ found above.

```lean
/-- A vector lies in the span of the two perturbers exactly when its second component
vanishes in the case `sin t = 0`; for `sin t ≠ 0` there is no restriction. -/
theorem mem_perturberSpan_iff (t : ℝ) (x : Fin 2 → ℝ) :
    x ∈ perturberSpan t ↔ (sin t = 0 → x 1 = 0) := by
  rw [perturberSpan, Submodule.mem_span_range_iff_exists_fun]
  constructor
  · rintro ⟨c, rfl⟩ h
    simp [perturber, Fin.sum_univ_two, h]
  · intro h
    by_cases hs : sin t = 0
    · refine ⟨![x 0, 0], ?_⟩
      ext i
      fin_cases i <;> simp [perturber, Fin.sum_univ_two, h hs]
    · refine ⟨![x 0 - x 1 / sin t * cos t, x 1 / sin t], ?_⟩
      ext i
      fin_cases i <;> simp [perturber, Fin.sum_univ_two, hs]
```

The span is therefore a coordinate subspace, with `s` equal to the whole index set or to `{0}`, and the supported minimum applies.

```lean
/-- For positive perturber energies, the minimum over the span of the two perturbers contains
both second-order terms if `sin t ≠ 0`, and only the first one if `sin t = 0`. -/
theorem isLeast_perturberSpan (a v : Fin 2 → ℝ) (ha : ∀ i, 0 < a i) (t : ℝ) :
    (sin t ≠ 0 → IsLeast (hylleraas a v '' (perturberSpan t : Set (Fin 2 → ℝ)))
      (-(v 0 ^ 2 / a 0) - v 1 ^ 2 / a 1)) ∧
    (sin t = 0 → IsLeast (hylleraas a v '' (perturberSpan t : Set (Fin 2 → ℝ)))
      (-(v 0 ^ 2 / a 0))) := by
  constructor
  · intro hs
    have h := isLeast_supported a v Finset.univ (fun i _ => ha i)
    have hS : (perturberSpan t : Set (Fin 2 → ℝ)) =
        {x | ∀ i ∉ (Finset.univ : Finset (Fin 2)), x i = 0} := by
      ext x
      simp [mem_perturberSpan_iff, hs]
    rw [hS]
    convert h using 1
    rw [Fin.sum_univ_two]
    ring
  · intro hs
    have h := isLeast_supported a v {0} (fun i _ => ha i)
    have hS : (perturberSpan t : Set (Fin 2 → ℝ)) =
        {x | ∀ i ∉ ({0} : Finset (Fin 2)), x i = 0} := by
      ext x
      simp [mem_perturberSpan_iff, hs, Fin.forall_fin_two]
    rw [hS]
    convert h using 1
    simp
```

## Discarding the second perturber, and the limit

The cost is the line minimum for $p_0$ minus the full minimum.

```lean
/-- For positive perturber energies and `sin t ≠ 0`, discarding the second perturber raises
the second-order energy by `v 1 ^ 2 / a 1`, whatever the angle. -/
theorem discard_cost (a v : Fin 2 → ℝ) (ha : ∀ i, 0 < a i) (t : ℝ) (hs : sin t ≠ 0) :
    secondOrderEnergy a v (Submodule.span ℝ {perturber t 0})
      - secondOrderEnergy a v (perturberSpan t) = v 1 ^ 2 / a 1 := by
  have h := isLeast_line a v (perturber t 0)
    (by simpa [Fin.sum_univ_two, perturber] using ha 0)
  unfold secondOrderEnergy
  rw [h.csInf_eq, ((isLeast_perturberSpan a v ha t).1 hs).csInf_eq]
  simp only [perturber, Fin.sum_univ_two, Matrix.cons_val_zero, Matrix.cons_val_one]
  ring
```

The filter `𝓝[≠] 0` means $t\to0$ with $t\neq0$. The proof restricts to $(-\pi,\pi)$, where $\sin t$ vanishes only at zero.

```lean
/-- For positive perturber energies, the second-order energy tends to the full two-term value
as the perturbers become parallel, `t → 0` with `t ≠ 0`. -/
theorem tendsto_energy (a v : Fin 2 → ℝ) (ha : ∀ i, 0 < a i) :
    Tendsto (fun t => secondOrderEnergy a v (perturberSpan t)) (𝓝[≠] (0 : ℝ))
      (𝓝 (-(v 0 ^ 2 / a 0) - v 1 ^ 2 / a 1)) := by
  refine tendsto_const_nhds.congr' ?_
  filter_upwards [self_mem_nhdsWithin, nhdsWithin_le_nhds
    (Ioo_mem_nhds (neg_lt_zero.mpr Real.pi_pos) Real.pi_pos)] with t ht hπ
  exact (((isLeast_perturberSpan a v ha t).1 fun h =>
    ht ((Real.sin_eq_zero_iff_of_lt_of_lt hπ.1 hπ.2).1 h)).csInf_eq).symm
```

For continuity, uniqueness of limits equates the value at zero with the two-term limit, forcing $v_1^2/a_1=0$. Conversely, $v_1=0$ makes the energy constant.

```lean
/-- For positive perturber energies, the second-order energy is continuous at exact linear
dependence `t = 0` if and only if the second coupling vanishes. -/
theorem continuousAt_energy_iff (a v : Fin 2 → ℝ) (ha : ∀ i, 0 < a i) :
    ContinuousAt (fun t => secondOrderEnergy a v (perturberSpan t)) 0 ↔ v 1 = 0 := by
  constructor
  · intro hc
    -- compare the value at zero with the limit from nonzero angles
    have h : secondOrderEnergy a v (perturberSpan 0) = -(v 0 ^ 2 / a 0) - v 1 ^ 2 / a 1 :=
      tendsto_nhds_unique (hc.tendsto.mono_left nhdsWithin_le_nhds) (tendsto_energy a v ha)
    rw [secondOrderEnergy, ((isLeast_perturberSpan a v ha 0).2 Real.sin_zero).csInf_eq] at h
    have h1 : v 1 ^ 2 / a 1 = 0 := by linarith
    exact (pow_eq_zero_iff two_ne_zero).1 ((div_eq_zero_iff.1 h1).resolve_right (ha 1).ne')
  · intro hv
    have h : (fun t => secondOrderEnergy a v (perturberSpan t)) =
        fun _ => -(v 0 ^ 2 / a 0) := by
      funext t
      by_cases hs : sin t = 0
      · exact ((isLeast_perturberSpan a v ha t).2 hs).csInf_eq
      · rw [secondOrderEnergy, ((isLeast_perturberSpan a v ha t).1 hs).csInf_eq, hv]
        ring
    rw [h]
    exact continuousAt_const
```

## Keeping only the sum of the perturbers

The eigenvector equations are checked by components, using $\cos^2t+\sin^2t=1$.

```lean
/-- The sum and the difference of the two perturbers are eigenvectors of the overlap matrix,
with eigenvalues `1 + cos t` and `1 - cos t`. -/
theorem overlap_eigenvectors (t : ℝ) :
    overlap t *ᵥ ![1, 1] = (1 + cos t) • ![1, 1] ∧
    overlap t *ᵥ ![1, -1] = (1 - cos t) • ![1, -1] := by
  have h : cos t * cos t + sin t * sin t = 1 := by
    linear_combination Real.sin_sq_add_cos_sq t
  constructor <;> ext i <;> fin_cases i <;>
    simp [overlap, perturber, Matrix.mulVec, dotProduct, Fin.sum_univ_two] <;> linarith [h]
```

The last theorem takes the retained sum as given; no threshold procedure is modelled. It uses the unnormalized sum, which spans the same line. Here `h1` is the limit of the explicit quotient, `h2` identifies that quotient with the energy near $t=0$, and subtracting the limit of the full energy finishes the proof.

```lean
/-- For positive perturber energies, keeping only the sum of the two perturbers costs an
energy that tends to `v 1 ^ 2 / a 1` as `t → 0` with `t ≠ 0`. -/
theorem canonical_orthogonalization_cost (a v : Fin 2 → ℝ) (ha : ∀ i, 0 < a i) :
    Tendsto (fun t => secondOrderEnergy a v (Submodule.span ℝ {perturber t 0 + perturber t 1})
      - secondOrderEnergy a v (perturberSpan t)) (𝓝[≠] (0 : ℝ)) (𝓝 (v 1 ^ 2 / a 1)) := by
  have hD0 : 0 < a 0 * (1 + cos 0) ^ 2 + a 1 * sin 0 ^ 2 := by
    rw [Real.cos_zero, Real.sin_zero]
    linarith [ha 0]
  have hD : ContinuousAt (fun t : ℝ => a 0 * (1 + cos t) ^ 2 + a 1 * sin t ^ 2) 0 := by
    fun_prop
  have hN : ContinuousAt (fun t : ℝ => (v 0 * (1 + cos t) + v 1 * sin t) ^ 2) 0 := by
    fun_prop
  have hv : -((v 0 * (1 + cos 0) + v 1 * sin 0) ^ 2 /
      (a 0 * (1 + cos 0) ^ 2 + a 1 * sin 0 ^ 2)) = -(v 0 ^ 2 / a 0) := by
    rw [Real.cos_zero, Real.sin_zero,
      show (v 0 * (1 + 1) + v 1 * 0) ^ 2 = 4 * v 0 ^ 2 by ring,
      show a 0 * (1 + 1) ^ 2 + a 1 * 0 ^ 2 = 4 * a 0 by ring,
      mul_div_mul_left _ _ (by norm_num : (4 : ℝ) ≠ 0)]
  have h1 : Tendsto (fun t : ℝ => -((v 0 * (1 + cos t) + v 1 * sin t) ^ 2 /
      (a 0 * (1 + cos t) ^ 2 + a 1 * sin t ^ 2))) (𝓝 0) (𝓝 (-(v 0 ^ 2 / a 0))) := by
    rw [← hv]
    exact (hN.tendsto.div hD.tendsto hD0.ne').neg
  -- the retained direction has positive energy near zero angle
  have h2 : Tendsto (fun t => secondOrderEnergy a v
      (Submodule.span ℝ {perturber t 0 + perturber t 1})) (𝓝 0) (𝓝 (-(v 0 ^ 2 / a 0))) := by
    refine h1.congr' ?_
    filter_upwards [hD.tendsto.eventually (lt_mem_nhds hD0)] with t ht
    have hu := isLeast_line a v (perturber t 0 + perturber t 1)
      (by simpa [Fin.sum_univ_two, perturber] using ht)
    rw [secondOrderEnergy, hu.csInf_eq]
    simp [Fin.sum_univ_two, perturber]
  have e : v 1 ^ 2 / a 1 = -(v 0 ^ 2 / a 0) - (-(v 0 ^ 2 / a 0) - v 1 ^ 2 / a 1) := by ring
  rw [e]
  exact (h2.mono_left nhdsWithin_le_nhds).sub (tendsto_energy a v ha)

end

end NEVPT2LinearDependence
```

```lean
#print axioms NEVPT2LinearDependence.discard_cost
#print axioms NEVPT2LinearDependence.continuousAt_energy_iff
#print axioms NEVPT2LinearDependence.overlap_eigenvectors
#print axioms NEVPT2LinearDependence.canonical_orthogonalization_cost
```

```
'NEVPT2LinearDependence.discard_cost' depends on axioms: [propext, Classical.choice, Quot.sound]
'NEVPT2LinearDependence.continuousAt_energy_iff' depends on axioms: [propext, Classical.choice, Quot.sound]
'NEVPT2LinearDependence.overlap_eigenvectors' depends on axioms: [propext, Classical.choice, Quot.sound]
'NEVPT2LinearDependence.canonical_orthogonalization_cost' depends on axioms: [propext, Classical.choice, Quot.sound]
```
